import Mathlib

/-!
# Diffusion-controlled current to a single metal nucleus: hemisphere and touching sphere

A metal nucleus of radius a grows on an inert plane by quasi-steady diffusion of one complex (diffusion coefficient D, bulk concentration cb); zF is electrons per atom times Faraday's constant. At distance r from a hemisphere's centre the concentration is cb−(cb−y)a/r, with surface concentration y (zero at the diffusion limit).

At fixed time the current scales as D^(3/2)·Vm^(1/2), Vm being the metal's molar volume. The bath is warmed by x from absolute temperature Tk; Er is the Arrhenius activation energy of D divided by the gas constant, al the metal's linear expansion coefficient.

For a sphere touching the plane, y instead means the height of a surface point, whose squared distance from the axis is 2ay−y². Image sources with index nn = 1, 2, … have strength (−1)^(nn+1)·a/nn and lie on the axis at heights ±a/nn.
-/

open Real

namespace DiffusionControlledCurrentToASingle

/-- For the profile cb(1 − a/r), the inward flux density at r = a, multiplied by the hemisphere's area 2πa² and by zF, gives the current 2π·zF·D·cb·a. -/
theorem diffusion_limited_current_of_hemisphere (a D cb zF : ℝ) (ha : 0 < a) (hD : 0 < D) (hcb : 0 < cb) (hzF : 0 < zF) :
    2 * π * a ^ 2 * zF * (D * deriv (fun r ↦ cb * (1 - a / r)) a) = 2 * π * zF * D * cb * a := by
  have hder : HasDerivAt (fun r ↦ cb * (1 - a / r)) _ a :=
    (((hasDerivAt_const _ a).fun_div (hasDerivAt_id' _) (by positivity)).const_sub 1).const_mul cb
  rw [hder.deriv]
  field_simp
  ring

/-- For the profile with surface concentration y, the inward diffusion flux density at the hemisphere's surface is D(cb − y)/a. -/
theorem flux_density_at_nonzero_surface_concentration (a D cb y : ℝ) (ha : 0 < a) (hD : 0 < D) (hcb : 0 < cb) (hy : 0 < y) :
    D * deriv (fun r ↦ cb - (cb - y) * a / r) a = D * (cb - y) / a := by
  have hder : HasDerivAt (fun r ↦ cb - (cb - y) * a / r) _ a :=
    ((hasDerivAt_const _ ((cb - y) * a)).fun_div (hasDerivAt_id' _) (by positivity)).const_sub cb
  rw [hder.deriv]
  field_simp
  ring

/-- The logarithm of the factor by which warming by x changes the current, written as an Arrhenius diffusion term plus a thermal expansion term, has derivative (3/2)(Er/Tk² + al) with respect to x at x = 0. -/
theorem temperature_derivative_of_log_current_ratio (Tk Er al : ℝ) (hTk : 0 < Tk) (hEr : 0 < Er) (hal : 0 < al) (hne : Tk + 0 ≠ 0) :
    deriv (fun x ↦ 3 / 2 * Er * (1 / Tk - 1 / (Tk + x)) + 1 / 2 * log ((1 + al * x) ^ 3)) 0 = 3 / 2 * (Er / Tk ^ 2 + al) := by
  have hder : HasDerivAt (fun x ↦ 3 / 2 * Er * (1 / Tk - 1 / (Tk + x)) + 1 / 2 * log ((1 + al * x) ^ 3)) _ 0 :=
    ((((hasDerivAt_const _ 1).fun_div ((hasDerivAt_id' _).const_add Tk) (by positivity)).const_sub (1 / Tk)).const_mul (3 / 2 * Er)).fun_add ((((((hasDerivAt_id' _).const_mul al).const_add 1).fun_pow 3).log (by positivity)).const_mul (1 / 2))
  rw [hder.deriv]
  ring

/-- At height y on the touching sphere, the squared ratio of strength to distance for the image source at height −a/nn equals a²/(a² + 2·nn(nn + 1)·a·y). -/
theorem lower_image_squared_strength_over_distance (a y nn : ℝ) (ha : 0 < a) (hy : 0 < y) (hnn : 0 < nn)
    (hne : 2 * a * y - y ^ 2 + (y + a / nn) ^ 2 ≠ 0) :
    (a / nn) ^ 2 / (2 * a * y - y ^ 2 + (y + a / nn) ^ 2) = a ^ 2 / (a ^ 2 + 2 * nn * (nn + 1) * a * y) := by
  grind

/-- At height y on the touching sphere, the squared ratio of strength to distance for the image source at height +a/(nn + 1) equals a²/(a² + 2·nn(nn + 1)·a·y), the same value as for the source at height −a/nn. -/
theorem next_upper_image_squared_strength_over_distance (a y nn : ℝ) (ha : 0 < a) (hy : 0 < y) (hnn : 0 < nn)
    (hne : 2 * a * y - y ^ 2 + (y - a / (nn + 1)) ^ 2 ≠ 0) :
    (a / (nn + 1)) ^ 2 / (2 * a * y - y ^ 2 + (y - a / (nn + 1)) ^ 2) = a ^ 2 / (a ^ 2 + 2 * nn * (nn + 1) * a * y) := by
  grind

end DiffusionControlledCurrentToASingle
